import Mathlib

/-!
# Thermal resistance of a transistor on buried oxide

A transistor is a steady line heat source of width w in a long silicon film (thickness t1, in-plane conductivity k1). Below lies an oxide (thickness t2, conductivity k2) with its lower face at the substrate temperature. Height z is measured from the film–oxide interface. With purely vertical oxide conduction, the temperature rise decays over the healing length λ = √(k1·t1·t2/k2). With isotropic oxide conduction, it is split into Fourier components of wave number q along the film; y stands for q·t2.

Phonons have bulk mean free path l and direction cosine mu along z, and scatter diffusely at the film faces. For a uniform temperature gradient along the film, G denotes their departure from local equilibrium divided by volumetric heat capacity, gradient and direction cosine along the gradient. The relaxation-time Boltzmann equation reads 1 + mu·dG/dz = −G/l.
-/

open Real

namespace ThermalResistanceOfATransistorOn

/-- The thermal resistance λ/(2·k1·t1·w) of two film segments of length λ in parallel equals t2/(2·k2·w·λ), the resistance of an oxide slab of thickness t2 and area 2·λ·w. -/
theorem thermal_resistance_film_form_eq_oxide_slab_form (k1 k2 t1 t2 w : ℝ) (hk1 : 0 < k1) (hk2 : 0 < k2) (ht1 : 0 < t1) (ht2 : 0 < t2)
    (hw : 0 < w) :
    √(k1 * t1 * t2 / k2) / (2 * k1 * t1 * w) = t2 / (2 * k2 * w * √(k1 * t1 * t2 / k2)) := by
  grind

/-- The temperature profile sinh(q·(z + t2))/sinh(q·t2) of a Fourier component with q > 0 in the oxide has the z-derivative q·coth(q·t2) at the interface z = 0. -/
theorem oxide_mode_slope_at_interface (q t2 : ℝ) (hq : 0 < q) (ht2 : 0 < t2) :
    deriv (fun z ↦ sinh (q * (z + t2)) / sinh (q * t2)) 0 = q / tanh (q * t2) := by
  have hder : HasDerivAt (fun z ↦ sinh (q * (z + t2)) / sinh (q * t2)) _ 0 :=
    (((hasDerivAt_id' _).add_const t2).const_mul q).sinh.div_const (sinh (q * t2))
  rw [hder.deriv]
  simp only [Real.sinh_eq, Real.cosh_eq, Real.tanh_eq_sinh_div_cosh]
  field_simp
  ring

/-- For y > 0, the auxiliary function y·cosh y − sinh y, used to bound the effect of lateral conduction in the oxide, has the derivative y·sinh y. -/
theorem deriv_mul_cosh_sub_sinh (y : ℝ) (hy : 0 < y) :
    deriv (fun y ↦ y * cosh y - sinh y) y = y * sinh y := by
  have hder : HasDerivAt (fun y ↦ y * cosh y - sinh y) _ y :=
    ((hasDerivAt_id' _).fun_mul (hasDerivAt_id' _).cosh).fun_sub (hasDerivAt_id' _).sinh
  rw [hder.deriv]
  ring

/-- For phonons moving away from the lower film face (mu > 0), the profile G(z) = −l·(1 − exp(−z/(l·mu))) satisfies the Boltzmann equation at z > 0: 1 + mu·dG/dz equals 1 − exp(−z/(l·mu)), which is −G/l. -/
theorem diffuse_face_profile_solves_boltzmann_equation (z l mu : ℝ) (hz : 0 < z) (hl : 0 < l) (hmu : 0 < mu) :
    1 + mu * deriv (fun z ↦ (-l) * (1 - exp ((-z) / (l * mu)))) z = 1 - exp ((-z) / (l * mu)) := by
  have hder : HasDerivAt (fun z ↦ (-l) * (1 - exp ((-z) / (l * mu)))) _ z :=
    (((hasDerivAt_id' _).fun_neg.div_const (l * mu)).exp.const_sub 1).const_mul (-l)
  rw [hder.deriv]
  field_simp
  ring

end ThermalResistanceOfATransistorOn
